import Mathlib

/-!
# Peak Wavelengths in a Train of Three Multilayer Mirrors

Extreme-ultraviolet light is reflected once by each of three multilayer mirrors in succession, at fixed angles of incidence. The power reflectance of each mirror is a Gaussian function of wavelength. All three Gaussians have the same height and the same rms width w, but each has its own peak wavelength. The reflectances multiply, so the exponents add: the exponent of the train is −1/(2w²) times the sum of the squared distances from the wavelength to the three peaks. The theorems are algebraic identities for this sum and for the scatter of the peaks. In them, x is the wavelength of the light, and a, b and c are the peak wavelengths of the first, second and third mirror. The mean peak wavelength is (a + b + c)/3.
-/

open Real

namespace PeakWavelengthsInATrainOf

/-- The sum of the squared distances from a wavelength to the three peaks equals three times its squared distance from the mean peak wavelength, plus the sum of the squared deviations of the peaks from that mean. -/
theorem sum_sq_distances_to_peaks_eq_mean_part_add_scatter (x a b c : ℝ) :
    (x - a) ^ 2 + (x - b) ^ 2 + (x - c) ^ 2 = 3 * (x - (a + b + c) / 3) ^ 2 + (a - (a + b + c) / 3) ^ 2 + (b - (a + b + c) / 3) ^ 2 + (c - (a + b + c) / 3) ^ 2 := by
  ring

/-- The sum of the squared deviations of the three peak wavelengths from their mean is one third of the sum of the squared differences between the peaks, with each pair counted once. -/
theorem peak_scatter_eq_third_of_sum_sq_pairwise_differences (a b c : ℝ) :
    (a - (a + b + c) / 3) ^ 2 + (b - (a + b + c) / 3) ^ 2 + (c - (a + b + c) / 3) ^ 2 = ((a - b) ^ 2 + (a - c) ^ 2 + (b - c) ^ 2) / 3 := by
  ring

/-- The sum of the squared deviations of the three peak wavelengths from their mean equals half the squared difference between the first two peaks, plus two thirds of the squared displacement of the third peak from the mean of the first two. -/
theorem peak_scatter_after_adding_third_mirror (a b c : ℝ) :
    (a - (a + b + c) / 3) ^ 2 + (b - (a + b + c) / 3) ^ 2 + (c - (a + b + c) / 3) ^ 2 = (a - b) ^ 2 / 2 + 2 * (c - (a + b) / 2) ^ 2 / 3 := by
  ring

end PeakWavelengthsInATrainOf
